import Mathlib

/-!
# Matching condition for a d-wave resonance continued from bound states

An electron of mass m and angular momentum l moves in a spherical potential vanishing beyond radius a, with an added attraction of depth λ inside. Its energy is E = −Ws·z², where Ws = ħ²/(2ma²), z = κa, and κ is a bound state's decay constant. The inner logarithmic derivative a·u′(a)/u(a) of the reduced radial function u is assumed to equal −l−(E+λ−λ₀)/Gs, defining the threshold depth λ₀ and the constant Gs > 0. Matching to the outer value −l−f_l(z) gives λ = λ₀ + Ws·z² + Gs·f_l(z), where f₀ = z and f_l = z²/(2l−1+f_(l−1)). For the d wave (l = 2), fz is f₂(z), mus is λ₀−λ, and Pq is the quartic obtained by clearing the denominator in the matching condition. The substitution z = −1−v, with v > 0, covers z < −1. All variables in the theorems are real.
-/

open Real

namespace MatchingConditionForADWave

/-- For z > 0, the recurrence step z²/(3 + f₁) with f₁ = z²/(1 + z) gives the d-wave function f₂ = z²(1 + z)/(3 + 3z + z²). -/
theorem d_wave_outer_function_from_recurrence (z fz : ℝ) (hz : 0 < z) (efz : fz = z ^ 2 * (1 + z) / (3 + 3 * z + z ^ 2)) :
    z ^ 2 / (3 + z ^ 2 / (1 + z)) = fz := by
  subst efz
  field_simp

/-- At z = −Gs/(2·Ws), the branch point for l = 0, the derivative of the binding-energy term Ws·z² with respect to z equals −Gs. -/
theorem binding_energy_slope_at_s_wave_branch_point (Ws Gs : ℝ) (hWs : 0 < Ws) (hGs : 0 < Gs) :
    deriv (fun z ↦ Ws * z ^ 2) ((-Gs) / (2 * Ws)) = -Gs := by
  have hder : HasDerivAt (fun z ↦ Ws * z ^ 2) _ ((-Gs) / (2 * Ws)) :=
    ((hasDerivAt_id' _).fun_pow 2).const_mul Ws
  rw [hder.deriv]
  grind

/-- For positive z and mus, multiplying the d-wave matching expression mus + Ws·z² + Gs·f₂(z) by 3 + 3z + z² gives the quartic Pq = mus·(3 + 3z + z²) + z²[Ws·z² + (3·Ws + Gs)(1 + z)]. -/
theorem d_wave_matching_times_denominator_eq_quartic (z Ws Gs mus Pq fz : ℝ) (hz : 0 < z) (hWs : 0 < Ws) (hGs : 0 < Gs) (hmus : 0 < mus)
    (ePq : Pq = mus * (3 + 3 * z + z ^ 2) + z ^ 2 * (Ws * z ^ 2 + (3 * Ws + Gs) * (1 + z)))
    (efz : fz = z ^ 2 * (1 + z) / (3 + 3 * z + z ^ 2)) :
    (mus + Ws * z ^ 2 + Gs * fz) * (3 + 3 * z + z ^ 2) = Pq := by
  subst efz ePq
  field_simp
  ring

/-- With z = −1 − v, the d-wave quartic becomes Ws·v⁴ + (Ws − Gs)v³ + (mus − 2·Gs)v² + (Ws − Gs − mus)v + Ws + mus. -/
theorem matching_quartic_in_shifted_variable (v Ws Gs mus : ℝ) (hv : 0 < v) (hWs : 0 < Ws) (hGs : 0 < Gs) (hmus : 0 < mus) :
    mus * (3 + 3 * ((-1) - v) + ((-1) - v) ^ 2) + ((-1) - v) ^ 2 * (Ws * ((-1) - v) ^ 2 + (3 * Ws + Gs) * (1 + ((-1) - v))) = Ws * v ^ 4 + (Ws - Gs) * v ^ 3 + (mus - 2 * Gs) * v ^ 2 + (Ws - Gs - mus) * v + Ws + mus := by
  ring

/-- At z = −2, that is v = 1, the d-wave quartic equals mus − 4(Gs − Ws). -/
theorem matching_quartic_value_at_minus_two (Ws Gs mus : ℝ) (hWs : 0 < Ws) (hGs : 0 < Gs) (hmus : 0 < mus) :
    mus * (3 + 3 * (-2) + (-2) ^ 2) + (-2) ^ 2 * (Ws * (-2) ^ 2 + (3 * Ws + Gs) * (1 + (-2))) = mus - 4 * (Gs - Ws) := by
  ring

end MatchingConditionForADWave
